import Mathlib

/-!
# Apparent trap energy in a self-heated GaN transistor

Filled electron traps in a GaN transistor empty without recapture. With tsy the time and tausy = 1/eₙ the inverse emission rate, the drain current minus its final value, divided by the initial deficit, is −exp(−tsy/tausy).

Tsy is the base-plate temperature T₀, and dsy the self-heating rise ΔT, assumed constant in time and independent of T₀; the traps are at T = T₀ + ΔT. Esy is the trap depth Eₐ below the conduction band, and ksy is Boltzmann's constant k. All variables are positive. The emission rate is eₙ = γσT² exp(−Eₐ/(kT)), with Eₐ, band constant γ and capture cross-section σ independent of temperature.

An Arrhenius plot ignoring self-heating shows y = ln(eₙ/T₀²) against 1/(kT₀). Up to the constant ln(γσ), y = 2 ln(T/T₀) − Eₐ/(kT). The apparent energy, minus the plot's slope, is E_app = kT₀² dy/dT₀ = Eₐ(T₀/T)² + 2kT₀(T₀/T − 1).
-/

open Real

namespace ApparentTrapEnergyInASelf

/-- For the normalised current transient −exp(−t/τ) with time constant τ, the derivative with respect to ln t, written as t times the time derivative, equals (t/τ) exp(−t/τ). -/
theorem transient_derivative_in_log_time (tsy tausy : ℝ) (htsy : 0 < tsy) (htausy : 0 < tausy) :
    tsy * deriv (fun tsy ↦ -exp ((-tsy) / tausy)) tsy = tsy / tausy * exp ((-tsy) / tausy) := by
  have hder : HasDerivAt (fun tsy ↦ -exp ((-tsy) / tausy)) _ tsy :=
    ((hasDerivAt_id' _).fun_neg.div_const tausy).exp.fun_neg
  rw [hder.deriv]
  ring

/-- The signal (t/τ) exp(−t/τ), the slope of the normalised transient against ln t, has the time derivative (1 − t/τ) exp(−t/τ)/τ. -/
theorem time_derivative_of_log_time_signal (tsy tausy : ℝ) (htsy : 0 < tsy) (htausy : 0 < tausy) :
    deriv (fun tsy ↦ tsy / tausy * exp ((-tsy) / tausy)) tsy = (1 - tsy / tausy) * exp ((-tsy) / tausy) / tausy := by
  have hder : HasDerivAt (fun tsy ↦ tsy / tausy * exp ((-tsy) / tausy)) _ tsy :=
    ((hasDerivAt_id' _).div_const tausy).fun_mul ((hasDerivAt_id' _).fun_neg.div_const tausy).exp
  rw [hder.deriv]
  ring

/-- At fixed rise ΔT, the derivative of the Arrhenius ordinate y with respect to the base-plate temperature T₀ is 2/T − 2/T₀ + Eₐ/(kT²), where T = T₀ + ΔT. -/
theorem arrhenius_ordinate_derivative_in_base_temperature (Tsy dsy Esy ksy : ℝ) (hTsy : 0 < Tsy) (hdsy : 0 < dsy) (hEsy : 0 < Esy) (hksy : 0 < ksy) :
    deriv (fun Tsy ↦ 2 * log ((Tsy + dsy) / Tsy) - Esy / (ksy * (Tsy + dsy))) Tsy = 2 / (Tsy + dsy) - 2 / Tsy + Esy / (ksy * (Tsy + dsy) ^ 2) := by
  have hder : HasDerivAt (fun Tsy ↦ 2 * log ((Tsy + dsy) / Tsy) - Esy / (ksy * (Tsy + dsy))) _ Tsy :=
    (((((hasDerivAt_id' _).add_const dsy).fun_div (hasDerivAt_id' _) (by positivity)).log (by positivity)).const_mul 2).fun_sub ((hasDerivAt_const _ Esy).fun_div (((hasDerivAt_id' _).add_const dsy).const_mul ksy) (by positivity))
  rw [hder.deriv]
  field_simp
  ring

/-- The true trap depth Eₐ minus the apparent energy kT₀² dy/dT₀ equals (1 − r)[Eₐ(1 + r) + 2kT₀], where r = T₀/(T₀ + ΔT). -/
theorem apparent_energy_error_factorises (Tsy dsy Esy ksy : ℝ) (hTsy : 0 < Tsy) (hdsy : 0 < dsy) (hEsy : 0 < Esy) (hksy : 0 < ksy) :
    Esy - ksy * Tsy ^ 2 * deriv (fun Tsy ↦ 2 * log ((Tsy + dsy) / Tsy) - Esy / (ksy * (Tsy + dsy))) Tsy = (1 - Tsy / (Tsy + dsy)) * (Esy * (1 + Tsy / (Tsy + dsy)) + 2 * ksy * Tsy) := by
  have hder : HasDerivAt (fun Tsy ↦ 2 * log ((Tsy + dsy) / Tsy) - Esy / (ksy * (Tsy + dsy))) _ Tsy :=
    (((((hasDerivAt_id' _).add_const dsy).fun_div (hasDerivAt_id' _) (by positivity)).log (by positivity)).const_mul 2).fun_sub ((hasDerivAt_const _ Esy).fun_div (((hasDerivAt_id' _).add_const dsy).const_mul ksy) (by positivity))
  rw [hder.deriv]
  field_simp
  ring

/-- At fixed rise ΔT, the derivative of the apparent energy Eₐ(T₀/T)² + 2kT₀(T₀/T − 1) with respect to the base-plate temperature T₀ is (2ΔT/T²)(EₐT₀/T − kΔT), where T = T₀ + ΔT. -/
theorem apparent_energy_derivative_in_base_temperature (Tsy dsy Esy ksy : ℝ) (hTsy : 0 < Tsy) (hdsy : 0 < dsy) (hEsy : 0 < Esy) (hksy : 0 < ksy) :
    deriv (fun Tsy ↦ Esy * (Tsy / (Tsy + dsy)) ^ 2 + 2 * ksy * Tsy * (Tsy / (Tsy + dsy) - 1)) Tsy = 2 * dsy / (Tsy + dsy) ^ 2 * (Esy * Tsy / (Tsy + dsy) - ksy * dsy) := by
  have hder : HasDerivAt (fun Tsy ↦ Esy * (Tsy / (Tsy + dsy)) ^ 2 + 2 * ksy * Tsy * (Tsy / (Tsy + dsy) - 1)) _ Tsy :=
    ((((hasDerivAt_id' _).fun_div ((hasDerivAt_id' _).add_const dsy) (by positivity)).fun_pow 2).const_mul Esy).fun_add (((hasDerivAt_id' _).const_mul (2 * ksy)).fun_mul (((hasDerivAt_id' _).fun_div ((hasDerivAt_id' _).add_const dsy) (by positivity)).sub_const 1))
  rw [hder.deriv]
  grind

end ApparentTrapEnergyInASelf
